import Mathlib

/-!
# Adhesion limit of a resist line under one-sided capillary suction

A rigid, weightless resist line of height H and width w has rinse liquid on one side, in a space of width s with vertical walls. The liquid has surface tension g and meets the upper edges of both walls at contact angle th, measured through the liquid. Gravity in the liquid is neglected, so the meniscus is a circular arc, of radius r; m is its sag below the edges divided by s. Suction and the pull of the meniscus load the line, with forces taken per unit length. The normal stress varies linearly across the foot, tension being positive, and the line detaches when the largest tension reaches the adhesion strength σ. The dimensionless groups are q = s/w and S = σw/g. Where sin and cos have the argument 0, this is the angle π/2 − th at th = π/2.
-/

open Real

namespace AdhesionLimitOfAResistLine

/-- The stress at the dry edge of the foot, from the total bending moment and the downward pull of the meniscus, equals g/w times a quadratic expression in the aspect ratio H/w. Its coefficients depend only on the contact angle and s/w. -/
theorem dry_edge_stress_in_terms_of_aspect_ratio (H w s g th : ℝ) (hH : 0 < H) (hw : 0 < w) (hs : 0 < s) (hg : 0 < g) (hth : 0 < th) :
    (-g) * cos th / w + 12 * (g * cos th * H ^ 2 / s + g * sin th * H + g * cos th * w / 2) * (w / 2) / w ^ 3 = g / w * (6 * cos th * (H / w) ^ 2 / (s / w) + 6 * sin th * H / w + 2 * cos th) := by
  field_simp
  ring

/-- A circular meniscus of radius s/(2 cos th) sags below the upper edges by m times the width of the space, with m = (1 − sin th)/(2 cos th). -/
theorem meniscus_sag_eq_m_mul_space_width (s th m r : ℝ) (hs : 0 < s) (hth : 0 < th) (hne : 2 * cos th ≠ 0)
    (em : m = (1 - sin th) / (2 * cos th)) (er : r = s / (2 * cos th)) :
    r - r * sin th = m * s := by
  subst er em
  ring

/-- At a contact angle of 90°, the formula for the aspect ratio at which the line detaches gives S/6. -/
theorem limiting_aspect_ratio_at_right_contact_angle (q S : ℝ) (hq : 0 < q) (hS : 0 < S)
    (hne : 6 * cos 0 + √(36 * (cos 0) ^ 2 + 24 * sin 0 * (S - 2 * sin 0) / q) ≠ 0) :
    2 * (S - 2 * sin 0) / (6 * cos 0 + √(36 * (cos 0) ^ 2 + 24 * sin 0 * (S - 2 * sin 0) / q)) = S / 6 := by
  simp
  ring

end AdhesionLimitOfAResistLine
